import Mathlib

/-!
# Oxide thickness and gas-side transfer resistance in linear-parabolic growth

Silicon oxidizes in a gas. The same quasi-steady oxidant flux passes by linear transfer from the gas into the oxide, by Fickian diffusion through it, and into a first-order reaction at the silicon. Henry's law holds at the outer oxide surface, and all coefficients are constant in time.

D is the oxidant diffusivity in the oxide, k the reaction rate coefficient, and r the gas-side resistance, the reciprocal of the transfer coefficient referred to concentrations in the oxide. Cs is the oxidant concentration in the oxide at equilibrium with the bulk gas, and Nn the number of oxidant molecules consumed per volume of oxide formed. A = 2D(1/k + r) and B = 2D·Cs/Nn.

t is the oxidation time, X the oxide thickness at t grown from bare silicon, x a chosen thickness, xi the initial oxide thickness, and Xp the total thickness at t when growth starts from xi.
-/

open Real

namespace OxideThicknessAndGasSideTransfer

/-- The time derivative of the linear-parabolic thickness is Cs/Nn divided by the sum of the reaction, gas-side and diffusion resistances, 1/k + r + X/D. -/
theorem growth_rate_from_series_resistances (t D k r Cs Nn A B X : ℝ) (ht : 0 < t) (hD : 0 < D) (hk : 0 < k) (hr : 0 < r)
    (hCs : 0 < Cs) (hNn : 0 < Nn) (hne : 1 / k + r + X / D ≠ 0)
    (eA : A = 2 * D * (1 / k + r)) (eB : B = 2 * D * Cs / Nn)
    (eX : X = (√(A ^ 2 + 4 * B * t) - A) / 2) :
    deriv (fun t ↦ (√((2 * D * (1 / k + r)) ^ 2 + 4 * (2 * D * Cs / Nn) * t) - 2 * D * (1 / k + r)) / 2) t = Cs / Nn / (1 / k + r + X / D) := by
  subst eX eB eA
  have hder : HasDerivAt (fun t ↦ (√((2 * D * (1 / k + r)) ^ 2 + 4 * (2 * D * Cs / Nn) * t) - 2 * D * (1 / k + r)) / 2) _ t :=
    (((((hasDerivAt_id' _).const_mul (4 * (2 * D * Cs / Nn))).const_add ((2 * D * (1 / k + r)) ^ 2)).sqrt (by positivity)).sub_const (2 * D * (1 / k + r))).div_const 2
  rw [hder.deriv]
  field_simp
  ring

/-- At fixed oxidation time, the derivative of the thickness grown from bare silicon with respect to the gas-side resistance is −2DX/(2X + A). -/
theorem thickness_sensitivity_to_gas_resistance (t D k r Cs Nn A B X : ℝ) (ht : 0 < t) (hD : 0 < D) (hk : 0 < k) (hr : 0 < r)
    (hCs : 0 < Cs) (hNn : 0 < Nn) (hne : 2 * X + A ≠ 0) (eA : A = 2 * D * (1 / k + r))
    (eB : B = 2 * D * Cs / Nn) (eX : X = (√(A ^ 2 + 4 * B * t) - A) / 2) :
    deriv (fun r ↦ (√((2 * D * (1 / k + r)) ^ 2 + 4 * (2 * D * Cs / Nn) * t) - 2 * D * (1 / k + r)) / 2) r = (-2) * D * X / (2 * X + A) := by
  subst eX eB eA
  have hder : HasDerivAt (fun r ↦ (√((2 * D * (1 / k + r)) ^ 2 + 4 * (2 * D * Cs / Nn) * t) - 2 * D * (1 / k + r)) / 2) _ r :=
    (((((((hasDerivAt_id' _).const_add (1 / k)).const_mul (2 * D)).fun_pow 2).add_const (4 * (2 * D * Cs / Nn) * t)).sqrt (by positivity)).fun_sub (((hasDerivAt_id' _).const_add (1 / k)).const_mul (2 * D))).div_const 2
  rw [hder.deriv]
  grind

/-- For growth from bare silicon, the derivative of the thickness with respect to the gas-side resistance at fixed time t is −D(1 − A/√(A² + 4Bt)). -/
theorem thickness_sensitivity_as_function_of_time (t D k r Cs Nn A B : ℝ) (ht : 0 < t) (hD : 0 < D) (hk : 0 < k) (hr : 0 < r)
    (hCs : 0 < Cs) (hNn : 0 < Nn) (eA : A = 2 * D * (1 / k + r)) (eB : B = 2 * D * Cs / Nn) :
    deriv (fun r ↦ (√((2 * D * (1 / k + r)) ^ 2 + 4 * (2 * D * Cs / Nn) * t) - 2 * D * (1 / k + r)) / 2) r = (-D) * (1 - A / √(A ^ 2 + 4 * B * t)) := by
  subst eB eA
  have hder : HasDerivAt (fun r ↦ (√((2 * D * (1 / k + r)) ^ 2 + 4 * (2 * D * Cs / Nn) * t) - 2 * D * (1 / k + r)) / 2) _ r :=
    (((((((hasDerivAt_id' _).const_add (1 / k)).const_mul (2 * D)).fun_pow 2).add_const (4 * (2 * D * Cs / Nn) * t)).sqrt (by positivity)).fun_sub (((hasDerivAt_id' _).const_add (1 / k)).const_mul (2 * D))).div_const 2
  rw [hder.deriv]
  ring

/-- Take the derivative, with respect to the gas-side resistance, of the time needed to grow a chosen thickness x from bare silicon. Its negative times the growth rate B/(2x + A) equals −2Dx/(2x + A). -/
theorem thickness_sensitivity_from_growth_delay (x D k r Cs Nn A B : ℝ) (hx : 0 < x) (hD : 0 < D) (hk : 0 < k) (hr : 0 < r)
    (hCs : 0 < Cs) (hNn : 0 < Nn) (eA : A = 2 * D * (1 / k + r)) (eB : B = 2 * D * Cs / Nn) :
    (-deriv (fun r ↦ (x ^ 2 + 2 * D * (1 / k + r) * x) / (2 * D * Cs / Nn)) r) * B / (2 * x + A) = (-2) * D * x / (2 * x + A) := by
  subst eB eA
  have hder : HasDerivAt (fun r ↦ (x ^ 2 + 2 * D * (1 / k + r) * x) / (2 * D * Cs / Nn)) _ r :=
    (((((hasDerivAt_id' _).const_add (1 / k)).const_mul (2 * D)).mul_const x).const_add (x ^ 2)).div_const (2 * D * Cs / Nn)
  rw [hder.deriv]
  field_simp

/-- For growth from an initial oxide of thickness xi, the derivative of the total thickness with respect to the gas-side resistance at fixed time is −2D(Xp − xi)/(2Xp + A). -/
theorem thickness_sensitivity_with_initial_oxide (t D k r Cs Nn xi A B Xp : ℝ) (ht : 0 < t) (hD : 0 < D) (hk : 0 < k) (hr : 0 < r)
    (hCs : 0 < Cs) (hNn : 0 < Nn) (hxi : 0 < xi) (hne : 2 * Xp + A ≠ 0)
    (eA : A = 2 * D * (1 / k + r)) (eB : B = 2 * D * Cs / Nn)
    (eXp : Xp = (√((A + 2 * xi) ^ 2 + 4 * B * t) - A) / 2) :
    deriv (fun r ↦ (√((2 * D * (1 / k + r) + 2 * xi) ^ 2 + 4 * (2 * D * Cs / Nn) * t) - 2 * D * (1 / k + r)) / 2) r = (-2) * D * (Xp - xi) / (2 * Xp + A) := by
  subst eXp eB eA
  have hder : HasDerivAt (fun r ↦ (√((2 * D * (1 / k + r) + 2 * xi) ^ 2 + 4 * (2 * D * Cs / Nn) * t) - 2 * D * (1 / k + r)) / 2) _ r :=
    ((((((((hasDerivAt_id' _).const_add (1 / k)).const_mul (2 * D)).add_const (2 * xi)).fun_pow 2).add_const (4 * (2 * D * Cs / Nn) * t)).sqrt (by positivity)).fun_sub (((hasDerivAt_id' _).const_add (1 / k)).const_mul (2 * D))).div_const 2
  rw [hder.deriv]
  grind

end OxideThicknessAndGasSideTransfer
